import Mathlib

/-!
# Counting error patterns in rank modulation

A group of n floating-gate cells stores data in the order of the cell charges. An error pattern rearranges this order by swaps of adjacent ranks. A code that corrects a set E of patterns has at most n!/|E| codewords, where |E| is the number of patterns in E. The following counts are taken as premises. There are n patterns with at most one swap: the identity and the n − 1 adjacent swaps. There are (n − 2)(n − 3)/2 patterns of two swaps on disjoint pairs of positions. There are 2(n − 2) patterns of two different swaps that share a position, in which one cell moves by two ranks. The theorems add these counts as algebraic identities, with the number of cells n treated as a positive real number; the counting interpretation applies to whole numbers n ≥ 2.
-/

open Real

namespace CountingErrorPatternsInRankModulation

/-- The count n of patterns with at most one swap and the count (n − 2)(n − 3)/2 of disjoint double swaps add up to (n² − 3n + 6)/2. -/
theorem pattern_count_with_disjoint_double_swaps (n : ℝ) (hn : 0 < n) :
    n + (n - 2) * (n - 3) / 2 = (n ^ 2 - 3 * n + 6) / 2 := by
  ring

/-- The count n of patterns with at most one swap, the count (n − 2)(n − 3)/2 of disjoint double swaps and the count 2(n − 2) of double swaps that share a position add up to (n − 1)(n + 2)/2. -/
theorem pattern_count_with_at_most_two_swaps (n : ℝ) (hn : 0 < n) :
    n + (n - 2) * (n - 3) / 2 + 2 * (n - 2) = (n - 1) * (n + 2) / 2 := by
  ring

end CountingErrorPatternsInRankModulation
